import Mathlib

/-!
# Wire length and path length of an H-tree under enlargement and stretching

An H-tree connects the centre of a square of side s to sinks at the centres of r × r equal square cells, where r is a power of two, at least 2. Each H has a crossbar and two uprights, all half as long as the side of its square, and its tips carry the next smaller H's or the sinks. The total wire length is taken as 3/2 · s · (r − 1), and the path length from the centre to each sink as s · (1 − 1/r). Four such trees can be joined by one H on a square of side 2s, which adds 3s of wire and a length s to each path.

In a separate change, the square is stretched to a times its width and 1/a times its height, with all crossbars along the width. The wire length then changes by the factor (a + 2/a)/3 and the path length by the factor (a + 1/a)/2.
-/

open Real

namespace WireLengthAndPathLengthOf

/-- The wire of four H-trees on squares of side s, plus the 3s of wire in the joining H, equals the wire length formula for side 2s and 2r cells per side. -/
theorem wire_length_of_four_joined_trees (s r : ℝ) (hs : 0 < s) (hr : 0 < r) :
    4 * (3 / 2 * s * (r - 1)) + 3 * s = 3 / 2 * (2 * s) * (2 * r - 1) := by
  ring

/-- The path length in an H-tree on a square of side s, plus the length s through the joining H, equals the path length formula for side 2s and 2r cells per side. -/
theorem path_length_in_four_joined_trees (s r : ℝ) (hs : 0 < s) (hr : 0 < r) :
    s * (1 - 1 / r) + s = 2 * s * (1 - 1 / (2 * r)) := by
  ring

/-- The wire length factor for the stretch a equals 1 plus the relative change (a − 1)(a − 2)/(3a). -/
theorem wire_factor_eq_one_add_change (a : ℝ) (ha : 0 < a) :
    (a + 2 / a) / 3 = 1 + (a - 1) * (a - 2) / (3 * a) := by
  field_simp
  ring

/-- The path length factor for the stretch a equals 1 plus the relative change (a − 1)²/(2a). -/
theorem path_factor_eq_one_add_change (a : ℝ) (ha : 0 < a) :
    (a + 1 / a) / 2 = 1 + (a - 1) ^ 2 / (2 * a) := by
  field_simp
  ring

end WireLengthAndPathLengthOf
